import Mathlib

/-!
# Mean passivation barrier and error coefficients from three anneals

Dangling bonds at a Si/HfO₂ interface are passivated in hydrogen, independently and to first order, with rate ν exp(−E/k_BT) and Gaussian barriers E of mean Es and standard deviation σ. The unpassivated fraction is approximated by the upper normal tail beyond v = X/S, where X = k_BT(ln νt + γ) − Es, S² = σ² + π²(k_BT)²/6 and γ is Euler's constant.

Anneals 1 and 2 (durations t₁, t₂) are at temperature T1; anneal 3 is at T2 with duration t₁. Ls is k_B(ln νt₁ + γ). v1, v2, v3 belong to the three anneals, s1 and s2 are S at T1 and T2, lam is k_B·T1·ln(t₂/t₁), and dd is √(s2² − s1²). p and q are constant weights in p·X₁ + q·X₃; ww is this sum's derivative in s1 at fixed v1, v3, dd. The v's, p and q are taken positive.
-/

open Real

namespace MeanPassivationBarrierAndErrorCoefficients

/-- For two anneals of equal duration at different temperatures, with X₁ = T1·Ls − Es and X₃ = T2·Ls − Es, the expression (T1·X₃ − T2·X₁)/(T2 − T1) equals the mean barrier Es. -/
theorem mean_barrier_from_equal_time_anneals (T1 T2 Ls Es : ℝ) (hT1 : 0 < T1) (hT2 : 0 < T2) (hLs : 0 < Ls) (hEs : 0 < Es)
    (hne : T2 - T1 ≠ 0) :
    (T1 * (T2 * Ls - Es) - T2 * (T1 * Ls - Es)) / (T2 - T1) = Es := by
  field_simp
  ring

/-- The derivative of p·X₁ + q·X₃ with respect to v1, with the widths s1 and s2 varying through their dependence on v1, is p·s1 + ww·s1/(v2 − v1). -/
theorem deriv_weighted_sum_wrt_v1 (v1 v2 v3 lam dd p q s1 s2 ww : ℝ) (hv1 : 0 < v1) (hv2 : 0 < v2) (hv3 : 0 < v3)
    (hlam : 0 < lam) (hdd : 0 < dd) (hp : 0 < p) (hq : 0 < q) (hne : v2 - v1 ≠ 0)
    (hne1 : s2 ≠ 0) (es1 : s1 = lam / (v2 - v1)) (es2 : s2 = √(s1 ^ 2 + dd ^ 2))
    (eww : ww = p * v1 + q * v3 * s1 / s2) :
    deriv (fun v1 ↦ p * v1 * (lam / (v2 - v1)) + q * v3 * √((lam / (v2 - v1)) ^ 2 + dd ^ 2)) v1 = p * s1 + ww * s1 / (v2 - v1) := by
  subst eww es2 es1
  have hder : HasDerivAt (fun v1 ↦ p * v1 * (lam / (v2 - v1)) + q * v3 * √((lam / (v2 - v1)) ^ 2 + dd ^ 2)) _ v1 :=
    (((hasDerivAt_id' _).const_mul p).fun_mul ((hasDerivAt_const _ lam).fun_div ((hasDerivAt_id' _).const_sub v2) hne)).fun_add ((((((hasDerivAt_const _ lam).fun_div ((hasDerivAt_id' _).const_sub v2) hne).fun_pow 2).add_const (dd ^ 2)).sqrt (by positivity)).const_mul (q * v3))
  rw [hder.deriv]
  grind

/-- The derivative of p·X₁ + q·X₃ with respect to v2, which enters only through the widths s1 and s2, is −ww·s1/(v2 − v1). -/
theorem deriv_weighted_sum_wrt_v2 (v1 v2 v3 lam dd p q s1 s2 ww : ℝ) (hv1 : 0 < v1) (hv2 : 0 < v2) (hv3 : 0 < v3)
    (hlam : 0 < lam) (hdd : 0 < dd) (hp : 0 < p) (hq : 0 < q) (hne : v2 - v1 ≠ 0)
    (hne1 : s2 ≠ 0) (es1 : s1 = lam / (v2 - v1)) (es2 : s2 = √(s1 ^ 2 + dd ^ 2))
    (eww : ww = p * v1 + q * v3 * s1 / s2) :
    deriv (fun v2 ↦ p * v1 * (lam / (v2 - v1)) + q * v3 * √((lam / (v2 - v1)) ^ 2 + dd ^ 2)) v2 = (-ww) * s1 / (v2 - v1) := by
  subst eww es2 es1
  have hder : HasDerivAt (fun v2 ↦ p * v1 * (lam / (v2 - v1)) + q * v3 * √((lam / (v2 - v1)) ^ 2 + dd ^ 2)) _ v2 :=
    (((hasDerivAt_const _ lam).fun_div ((hasDerivAt_id' _).sub_const v1) hne).const_mul (p * v1)).fun_add ((((((hasDerivAt_const _ lam).fun_div ((hasDerivAt_id' _).sub_const v1) hne).fun_pow 2).add_const (dd ^ 2)).sqrt (by positivity)).const_mul (q * v3))
  rw [hder.deriv]
  grind

/-- The derivative of p·X₁ + q·X₃ with respect to v3 is q·s2, the weight of X₃ times the width at T2. -/
theorem deriv_weighted_sum_wrt_v3 (v1 v2 v3 lam dd p q s1 s2 : ℝ) (hv1 : 0 < v1) (hv2 : 0 < v2) (hv3 : 0 < v3)
    (hlam : 0 < lam) (hdd : 0 < dd) (hp : 0 < p) (hq : 0 < q) (hne : v2 - v1 ≠ 0)
    (es1 : s1 = lam / (v2 - v1)) (es2 : s2 = √(s1 ^ 2 + dd ^ 2)) :
    deriv (fun v3 ↦ p * v1 * (lam / (v2 - v1)) + q * v3 * √((lam / (v2 - v1)) ^ 2 + dd ^ 2)) v3 = q * s2 := by
  subst es2 es1
  have hder : HasDerivAt (fun v3 ↦ p * v1 * (lam / (v2 - v1)) + q * v3 * √((lam / (v2 - v1)) ^ 2 + dd ^ 2)) _ v3 :=
    (((hasDerivAt_id' _).const_mul q).mul_const (√((lam / (v2 - v1)) ^ 2 + dd ^ 2))).const_add (p * v1 * (lam / (v2 - v1)))
  rw [hder.deriv]
  ring

end MeanPassivationBarrierAndErrorCoefficients
